import Mathlib

/-!
# End strains of a bar in harmonic extensional motion

A uniform, linear, lossless elastic bar joins two resonators and carries one-dimensional extensional motion at angular frequency ω, with lateral inertia neglected. The coordinate x runs along the bar from 0 to its length L. The displacement amplitudes of the ends at x = 0 and x = L are u1 and u2, counted positive towards +x and both taken to be positive here. The wavenumber is q = ω/c, where c = √(E/ρ) is the wave speed, E Young's modulus and ρ the density. With sin(qL) ≠ 0, the displacement amplitude along the bar is [u1 sin(q(L − x)) + u2 sin(qx)]/sin(qL). Its derivative with respect to x is the strain amplitude, positive in tension.
-/

open Real

namespace EndStrainsOfABarIn

/-- For the given displacement profile, the strain amplitude at x = 0 is q(u2 − u1 cos(qL))/sin(qL). -/
theorem strain_at_first_end (L q u1 u2 : ℝ) (hL : 0 < L) (hq : 0 < q) (hu1 : 0 < u1) (hu2 : 0 < u2)
    (hne : sin (q * L) ≠ 0) :
    deriv (fun x ↦ (u1 * sin (q * (L - x)) + u2 * sin (q * x)) / sin (q * L)) 0 = q * (u2 - u1 * cos (q * L)) / sin (q * L) := by
  have hder : HasDerivAt (fun x ↦ (u1 * sin (q * (L - x)) + u2 * sin (q * x)) / sin (q * L)) _ 0 :=
    (((((hasDerivAt_id' _).const_sub L).const_mul q).sin.const_mul u1).fun_add (((hasDerivAt_id' _).const_mul q).sin.const_mul u2)).div_const (sin (q * L))
  rw [hder.deriv]
  simp
  ring

/-- For the same profile, the negative of the strain amplitude at x = L is q(u1 − u2 cos(qL))/sin(qL). -/
theorem neg_strain_at_second_end (L q u1 u2 : ℝ) (hL : 0 < L) (hq : 0 < q) (hu1 : 0 < u1) (hu2 : 0 < u2)
    (hne : sin (q * L) ≠ 0) :
    -deriv (fun x ↦ (u1 * sin (q * (L - x)) + u2 * sin (q * x)) / sin (q * L)) L = q * (u1 - u2 * cos (q * L)) / sin (q * L) := by
  have hder : HasDerivAt (fun x ↦ (u1 * sin (q * (L - x)) + u2 * sin (q * x)) / sin (q * L)) _ L :=
    (((((hasDerivAt_id' _).const_sub L).const_mul q).sin.const_mul u1).fun_add (((hasDerivAt_id' _).const_mul q).sin.const_mul u2)).div_const (sin (q * L))
  rw [hder.deriv]
  simp
  ring

end EndStrainsOfABarIn
